import Mathlib

/-!
# Magnetic susceptibility anisotropy of a spin multiplet to second order in D/kT

An isolated spin-S multiplet with isotropic g and axial zero-field splitting D(S_z² − S(S+1)/3) is in thermal equilibrium at temperature T in a weak field. Linear response gives the susceptibilities χ_a = μ₀g²μ_B²K_a/kT, with K_a dimensionless. For a point dipole in an isotropically tumbling molecule, the pseudocontact shift is proportional to χ_z − χ_x, hence to (K_z − K_x)/T.

In the theorems x = D/kT, s = S(S+1), p = S(S+1)(2S−1)(2S+3) and q = S, all assumed positive. The expansions through second order in x are taken as premises:

K_z = s/3 − px/45 + p(4s − 15)x²/1890,
K_x = (s − K_z)/2 − px²/180.

The term −px²/180 arises because S_x connects levels of different energy. To this order, K_z − K_x = (3K_z − s)/2 + px²/180. The theorems verify the algebra that simplifies this difference.
-/

open Real

namespace MagneticSusceptibilityAnisotropyOfASpin

/-- With the second-order expressions for K_z and K_x inserted, K_z − K_x equals the first-order term −px/30 times the correction factor 1 − 2(s − 2)x/21. -/
theorem second_order_anisotropy_eq_first_order_term_times_correction (x p s : ℝ) (hx : 0 < x) (hp : 0 < p) (hs : 0 < s) :
    (3 * (s / 3 - p * x / 45 + p * (4 * s - 15) * x ^ 2 / 1890) - s) / 2 + p * x ^ 2 / 180 = (-p) * x / 30 * (1 - 2 * (s - 2) * x / 21) := by
  ring

/-- For spin q, the factor s − 2 = q(q + 1) − 2 in the correction to the anisotropy equals (q − 1)(q + 2). -/
theorem spin_factor_of_correction_factorizes (q : ℝ) (hq : 0 < q) :
    q * (q + 1) - 2 = (q - 1) * (q + 2) := by
  ring

end MagneticSusceptibilityAnisotropyOfASpin
